import Mathlib

/-!
# Elastic energy, bond angle and Bragg shift in a strained Si:C:P layer on Si(001)

A coherent Si:C:P layer lies on a Si(001) substrate. It is cubic and obeys Hooke's law: A11 and A12 are the elastic constants C₁₁ and C₁₂, ex, ey, ez the elastic strains along the cube axes, and eb their mean.

In the diamond lattice, (001) planes move rigidly along the growth direction. Here p is the relative change of the gap above an atom, scaled by a parameter u. The atom's two upward bonds then point along (1, 1, 1 + u·p) and (−1, −1, 1 + u·p), and cup is the first-order change of the cosine between them.

The 004 peaks obey Bragg's law without refraction. There th is the substrate's Bragg angle and u the layer's peak shift, both in radians, so sin th / sin(th + u) is the layer's perpendicular lattice parameter divided by the substrate's cube edge.
-/

open Real

namespace ElasticEnergyBondAngleAndBragg

/-- The cosine between an atom's two upward bonds, ((1 + u·p)² − 2)/((1 + u·p)² + 2), has the derivative 8p/9 with respect to u at u = 0. To first order, a relative change p of the gap thus changes this cosine by 8p/9. -/
theorem upward_bond_cosine_first_order_change (p cup : ℝ) (hne : (1 + 0 * p) ^ 2 + 2 ≠ 0)
    (ecup : cup = deriv (fun u ↦ ((1 + u * p) ^ 2 - 2) / ((1 + u * p) ^ 2 + 2)) 0) :
    cup = 8 * p / 9 := by
  subst ecup
  have hder : HasDerivAt (fun u ↦ ((1 + u * p) ^ 2 - 2) / ((1 + u * p) ^ 2 + 2)) _ 0 :=
    (((((hasDerivAt_id' _).mul_const p).const_add 1).fun_pow 2).sub_const 2).fun_div (((((hasDerivAt_id' _).mul_const p).const_add 1).fun_pow 2).add_const 2) (by positivity)
  rw [hder.deriv]
  ring

/-- The elastic energy density of a cubic solid under diagonal strain equals (3/2)(C₁₁ + 2C₁₂) times the squared mean strain, plus (C₁₁ − C₁₂)/2 times the sum of the squared deviations of the three strains from their mean. -/
theorem cubic_elastic_energy_splits_into_volume_and_shape_terms (ex ey ez A11 A12 eb : ℝ) (hA11 : 0 < A11) (hA12 : 0 < A12)
    (eeb : eb = (ex + ey + ez) / 3) :
    A11 / 2 * (ex ^ 2 + ey ^ 2 + ez ^ 2) + A12 * (ex * ey + ey * ez + ez * ex) = 3 / 2 * (A11 + 2 * A12) * eb ^ 2 + (A11 - A12) / 2 * ((ex - eb) ^ 2 + (ey - eb) ^ 2 + (ez - eb) ^ 2) := by
  subst eeb
  ring

/-- At zero peak shift, the derivative of the layer-to-substrate spacing ratio sin th / sin(th + u) with respect to the shift u is −cos th / sin th, minus the cotangent of the substrate's Bragg angle. -/
theorem bragg_spacing_ratio_slope_at_zero_shift (th : ℝ) (hth : 0 < th) (hne : sin (th + 0) ≠ 0) (hne1 : sin th ≠ 0) :
    deriv (fun u ↦ sin th / sin (th + u)) 0 = (-cos th) / sin th := by
  have hder : HasDerivAt (fun u ↦ sin th / sin (th + u)) _ 0 :=
    (hasDerivAt_const _ (sin th)).fun_div ((hasDerivAt_id' _).const_add th).sin (by positivity)
  rw [hder.deriv]
  field_simp
  ring

end ElasticEnergyBondAngleAndBragg
